import Mathlib

/-!
# Neutral occupation of an amphoteric Pb centre

A Pb centre, a silicon dangling bond at the interface with a dielectric, is positive, neutral or negative, and only the neutral state is spin-degenerate (a doublet). It exchanges electrons with silicon in equilibrium at temperature T and Fermi level E_F. Its (+/0) level is E1 and its (0/−) level is E2. With k the Boltzmann constant, u = (E_F − (E1 + E2)/2)/(kT) and w = (E2 − E1)/(2kT). The probability of the neutral state is P = 1/(1 + exp(−w) cosh u), and Pk is its value at u = 0.

For an ensemble of non-interacting centres, E1 and E2 are taken as independent Gaussian variables with the same standard deviation s. There, w and Pk refer to the mean levels, and t = kT. The correction to Pk from averaging over the centres is taken to second order in s.
-/

open Real

namespace NeutralOccupationOfAnAmphotericPb

/-- The derivative of the neutral probability with respect to the reduced Fermi level u, at fixed w, is −P(1 − P) tanh u. -/
theorem deriv_neutral_probability_fermi_level (u w P : ℝ) (eP : P = 1 / (1 + exp (-w) * cosh u)) :
    deriv (fun u ↦ 1 / (1 + exp (-w) * cosh u)) u = (-P) * (1 - P) * tanh u := by
  subst eP
  have hder : HasDerivAt (fun u ↦ 1 / (1 + exp (-w) * cosh u)) _ u :=
    (hasDerivAt_const _ 1).fun_div (((hasDerivAt_id' _).cosh.const_mul (exp (-w))).const_add 1) (by positivity)
  rw [hder.deriv]
  simp only [Real.sinh_eq, Real.cosh_eq, Real.tanh_eq_sinh_div_cosh]
  field_simp
  ring

/-- The derivative of the neutral probability with respect to the reduced level separation w, at fixed u, is P(1 − P). -/
theorem deriv_neutral_probability_level_separation (u w P : ℝ) (eP : P = 1 / (1 + exp (-w) * cosh u)) :
    deriv (fun w ↦ 1 / (1 + exp (-w) * cosh u)) w = P * (1 - P) := by
  subst eP
  have hder : HasDerivAt (fun w ↦ 1 / (1 + exp (-w) * cosh u)) _ w :=
    (hasDerivAt_const _ 1).fun_div (((hasDerivAt_id' _).fun_neg.exp.mul_const (cosh u)).const_add 1) (by positivity)
  rw [hder.deriv]
  field_simp
  ring

/-- With variance s²/2 for the midpoint of the two levels and 2s² for their separation, the second-order correction to the neutral probability at u = 0 equals −s² Pk² (1 − Pk)/(2t²). -/
theorem peak_correction_for_independent_levels (w t s Pk : ℝ) (ht : 0 < t) (hs : 0 < s) (ePk : Pk = 1 / (1 + exp (-w))) :
    Pk * (1 - Pk) / (2 * t ^ 2) * (2 * s ^ 2 / 4 * (1 - 2 * Pk) - s ^ 2 / 2) = (-s ^ 2) * Pk ^ 2 * (1 - Pk) / (2 * t ^ 2) := by
  subst ePk
  ring

end NeutralOccupationOfAnAmphotericPb
